import Mathlib

/-!
# Transition energies and diamond-edge slopes of a quantum dot

A quantum dot couples to source, drain and gate through the constant capacitances cs, cd and cg, with sum ct. The source is at voltage v, the drain at zero and the gate at g. The electron charge is −el. The dot holds n electrons, and its charge vanishes at electron number n0. Single-particle levels are independent of the voltages and of n; ek is the level filled by the nth electron and eup the one filled by the next.

At fixed voltages, un is the electrostatic energy with n electrons, counted from the uncharged dot. The energies needed to add the nth and the (n+1)th electron are mun and munext. Energies are measured from the drain Fermi level, so the source Fermi level is −el·v.
-/

open Real

namespace TransitionEnergiesAndDiamondEdgeSlopes

/-- The electrostatic energy with n electrons minus that with n − 1, plus the level energy ek, equals the transition energy mun. -/
theorem transition_energy_from_energy_difference (cs cd cg el v g n n0 ek ct mun un : ℝ) (hcs : 0 < cs) (hcd : 0 < cd) (hcg : 0 < cg)
    (hel : 0 < el) (ect : ct = cs + cd + cg)
    (emun : mun = (n - n0 - 1 / 2) * el ^ 2 / ct + ek - el * (cs * v + cg * g) / ct)
    (eun : un = el ^ 2 * (n - n0) ^ 2 / (2 * ct) - el * (n - n0) * (cs * v + cg * g) / ct) :
    un + ek - (el ^ 2 * (n - 1 - n0) ^ 2 / (2 * (cs + cd + cg)) - el * (n - 1 - n0) * (cs * v + cg * g) / (cs + cd + cg)) = mun := by
  subst eun emun ect
  field_simp
  ring

/-- The spacing of two successive transition energies is the charging energy el²/ct plus the level spacing eup − ek. -/
theorem addition_energy_eq_charging_energy_add_level_spacing (cs cd cg el v g n n0 ek eup ct mun munext : ℝ) (hcs : 0 < cs) (hcd : 0 < cd)
    (hcg : 0 < cg) (hel : 0 < el) (ect : ct = cs + cd + cg)
    (emun : mun = (n - n0 - 1 / 2) * el ^ 2 / ct + ek - el * (cs * v + cg * g) / ct)
    (emunext : munext = (n + 1 - n0 - 1 / 2) * el ^ 2 / ct + eup - el * (cs * v + cg * g) / ct) :
    munext - mun = el ^ 2 / ct + eup - ek := by
  subst emunext emun ect
  ring

/-- Along a line of constant distance between the nth transition energy and the source Fermi level, the slope dv/dg is cg/(ct − cs). -/
theorem source_alignment_slope (cs cd cg el v g n n0 ek ct : ℝ) (hcs : 0 < cs) (hcd : 0 < cd) (hcg : 0 < cg)
    (hel : 0 < el)
    (hne : deriv (fun v ↦ (n - n0 - 1 / 2) * el ^ 2 / (cs + cd + cg) + ek - el * (cs * v + cg * g) / (cs + cd + cg) + el * v) v ≠ 0)
    (hne1 : ct - cs ≠ 0) (ect : ct = cs + cd + cg) :
    (-deriv (fun g ↦ (n - n0 - 1 / 2) * el ^ 2 / (cs + cd + cg) + ek - el * (cs * v + cg * g) / (cs + cd + cg) + el * v) g) / deriv (fun v ↦ (n - n0 - 1 / 2) * el ^ 2 / (cs + cd + cg) + ek - el * (cs * v + cg * g) / (cs + cd + cg) + el * v) v = cg / (ct - cs) := by
  subst ect
  have hder1 : HasDerivAt (fun g ↦ (n - n0 - 1 / 2) * el ^ 2 / (cs + cd + cg) + ek - el * (cs * v + cg * g) / (cs + cd + cg) + el * v) _ g :=
    ((((((hasDerivAt_id' _).const_mul cg).const_add (cs * v)).const_mul el).div_const (cs + cd + cg)).const_sub ((n - n0 - 1 / 2) * el ^ 2 / (cs + cd + cg) + ek)).add_const (el * v)
  have hder2 : HasDerivAt (fun v ↦ (n - n0 - 1 / 2) * el ^ 2 / (cs + cd + cg) + ek - el * (cs * v + cg * g) / (cs + cd + cg) + el * v) _ v :=
    ((((((hasDerivAt_id' _).const_mul cs).add_const (cg * g)).const_mul el).div_const (cs + cd + cg)).const_sub ((n - n0 - 1 / 2) * el ^ 2 / (cs + cd + cg) + ek)).fun_add ((hasDerivAt_id' _).const_mul el)
  rw [hder1.deriv, hder2.deriv]
  grind

/-- Along a line of constant distance between the nth transition energy and the drain Fermi level, the slope dv/dg is −cg/cs. -/
theorem drain_alignment_slope (cs cd cg el v g n n0 ek : ℝ) (hcs : 0 < cs) (hcd : 0 < cd) (hcg : 0 < cg) (hel : 0 < el)
    (hne : deriv (fun v ↦ (n - n0 - 1 / 2) * el ^ 2 / (cs + cd + cg) + ek - el * (cs * v + cg * g) / (cs + cd + cg)) v ≠ 0) :
    (-deriv (fun g ↦ (n - n0 - 1 / 2) * el ^ 2 / (cs + cd + cg) + ek - el * (cs * v + cg * g) / (cs + cd + cg)) g) / deriv (fun v ↦ (n - n0 - 1 / 2) * el ^ 2 / (cs + cd + cg) + ek - el * (cs * v + cg * g) / (cs + cd + cg)) v = (-cg) / cs := by
  have hder1 : HasDerivAt (fun g ↦ (n - n0 - 1 / 2) * el ^ 2 / (cs + cd + cg) + ek - el * (cs * v + cg * g) / (cs + cd + cg)) _ g :=
    (((((hasDerivAt_id' _).const_mul cg).const_add (cs * v)).const_mul el).div_const (cs + cd + cg)).const_sub ((n - n0 - 1 / 2) * el ^ 2 / (cs + cd + cg) + ek)
  have hder2 : HasDerivAt (fun v ↦ (n - n0 - 1 / 2) * el ^ 2 / (cs + cd + cg) + ek - el * (cs * v + cg * g) / (cs + cd + cg)) _ v :=
    (((((hasDerivAt_id' _).const_mul cs).add_const (cg * g)).const_mul el).div_const (cs + cd + cg)).const_sub ((n - n0 - 1 / 2) * el ^ 2 / (cs + cd + cg) + ek)
  rw [hder1.deriv, hder2.deriv]
  field_simp

/-- The inverse magnitudes of the two edge slopes, (ct − cs)/cg and cs/cg, add up to ct/cg, the inverse of the lever arm cg/ct. -/
theorem inverse_slope_magnitudes_sum_to_inverse_lever_arm (cs cd cg ct : ℝ) (hcs : 0 < cs) (hcd : 0 < cd) (hcg : 0 < cg) (ect : ct = cs + cd + cg) :
    (ct - cs) / cg + cs / cg = ct / cg := by
  subst ect
  ring

end TransitionEnergiesAndDiamondEdgeSlopes
